import Mathlib

/-!
# Spectrum of a chiral molecule's handedness under tunnelling and collisions

A molecule tunnels between two mirror-image wells, L and R, with angular tunnelling frequency w. Sudden, isolated gas collisions preserve L and R but destroy their coherence at rate g. The population difference z = P_L − P_R then obeys z̈ + gż + w²z = 0. For g ≥ 2w its decay rates l1 and l2 are real and positive, with l1 + l2 = g and l1·l2 = w².

With z(0) = 1 and ż(0) = 0, the cosine transform of z is the fluctuation spectrum C(ω) = gw²/((w² − ω²)² + g²ω²), where the angular frequency ω is written om in the theorems. A weak field coupled to the handedness, with ħω ≪ k_BT and a period much longer than a collision, is absorbed with power proportional to ω²C(ω).
-/

open Real

namespace SpectrumOfAChiralMoleculeS

/-- For positive om, l1 and l2, the product (om² + l1²)(om² + l2²) equals (l1·l2 − om²)² + (l1 + l2)²·om². This is the denominator of the fluctuation spectrum, with l1·l2 in place of w² and l1 + l2 in place of g. -/
theorem spectrum_denominator_factorises (om l1 l2 : ℝ) (hom : 0 < om) (hl1 : 0 < l1) (hl2 : 0 < l2) :
    (om ^ 2 + l1 ^ 2) * (om ^ 2 + l2 ^ 2) = (l1 * l2 - om ^ 2) ^ 2 + (l1 + l2) ^ 2 * om ^ 2 := by
  ring

/-- For positive w and g, the absorption profile ω²C(ω) takes the value w²/g at ω = w. -/
theorem absorption_profile_at_tunnelling_frequency (w g : ℝ) (hw : 0 < w) (hg : 0 < g) (hne : (w ^ 2 - w ^ 2) ^ 2 + g ^ 2 * w ^ 2 ≠ 0) :
    w ^ 2 * (g * w ^ 2 / ((w ^ 2 - w ^ 2) ^ 2 + g ^ 2 * w ^ 2)) = w ^ 2 / g := by
  field_simp
  ring

end SpectrumOfAChiralMoleculeS
